import Mathlib

/-!
# Stokes shift of a polarisable dipole in a dielectric continuum

A point dipole of polarisability al sits in a spherical cavity of radius rad in a solvent with static relative permittivity ep and squared refractive index nn. With p0=(ep−1)/(2ep+1) and pn=(nn−1)/(2nn+1), the static and optical reaction-field factors are f0=p0/(2πε₀rad³) and fi=pn/(2πε₀rad³); D0=1−al·f0, Di=1−al·fi. Vectors are taken parallel: mu1, mu2 are the permanent ground- and excited-state dipoles, m the total dipole, X the field of the slow solvent polarisation, frozen during transitions. Relative to its vacuum energy, the ground state has free energy (m−mu1)²/(2al)−fi·m²/2−m·X+X²/(2(f0−fi)); the excited state has mu2 instead. With m equilibrated at given X, these are Ggr and Gex, gap=Gex−Ggr, and mX and RX are the ground-state total dipole and total reaction field. Absorption occurs at the ground-state equilibrium field Xgr, emission at the excited-state one, Xex. Eabs and Eem are the respective photon energies minus the vacuum transition energy.
-/

open Real

namespace StokesShiftOfAPolarisableDipole

/-- At the cavity wall, the potential of the dipole m plus that of its reaction field equals the outer potential of an effective dipole 3m/(2ep+1). The common factor cos θ/(4πε₀), with θ the angle from the dipole, is omitted. -/
theorem potential_continuous_at_cavity_wall (rad ep m : ℝ) (hrad : 0 < rad) (hep : 0 < ep) (hm : 0 < m) :
    m / rad ^ 2 - 2 * ((ep - 1) / (2 * ep + 1)) * m * rad / rad ^ 3 = 3 * m / ((2 * ep + 1) * rad ^ 2) := by
  field_simp
  ring

/-- The Lippert function p0 − pn equals 3(ep − nn)/((2ep+1)(2nn+1)). -/
theorem lippert_function_as_single_fraction (ep nn p0 pn : ℝ) (hep : 0 < ep) (hnn : 0 < nn) (ep0 : p0 = (ep - 1) / (2 * ep + 1))
    (epn : pn = (nn - 1) / (2 * nn + 1)) :
    p0 - pn = 3 * (ep - nn) / ((2 * ep + 1) * (2 * nn + 1)) := by
  subst epn ep0
  field_simp
  ring

/-- At fixed slow field X, the derivative of the ground-state free energy with respect to the total dipole m is (m − mu1 − al·(fi·m + X))/al. -/
theorem free_energy_derivative_in_total_dipole (m X mu1 al f0 fi : ℝ) (hm : 0 < m) (hX : 0 < X) (hmu1 : 0 < mu1) (hal : 0 < al)
    (hf0 : 0 < f0) (hfi : 0 < fi) (hne : 2 * (f0 - fi) ≠ 0) :
    deriv (fun m ↦ (m - mu1) ^ 2 / (2 * al) - fi * m ^ 2 / 2 - m * X + X ^ 2 / (2 * (f0 - fi))) m = (m - mu1 - al * (fi * m + X)) / al := by
  have hder : HasDerivAt (fun m ↦ (m - mu1) ^ 2 / (2 * al) - fi * m ^ 2 / 2 - m * X + X ^ 2 / (2 * (f0 - fi))) _ m :=
    ((((((hasDerivAt_id' _).sub_const mu1).fun_pow 2).div_const (2 * al)).fun_sub ((((hasDerivAt_id' _).fun_pow 2).const_mul fi).div_const 2)).fun_sub ((hasDerivAt_id' _).mul_const X)).add_const (X ^ 2 / (2 * (f0 - fi)))
  rw [hder.deriv]
  field_simp
  ring

/-- The dipole mX = (mu1 + al·X)/Di equals the permanent dipole plus the dipole induced by its own fast reaction field fi·mX and the slow field X. -/
theorem total_dipole_is_self_consistent (X mu1 al fi Di mX : ℝ) (hX : 0 < X) (hmu1 : 0 < mu1) (hal : 0 < al) (hfi : 0 < fi)
    (hne : Di ≠ 0) (eDi : Di = 1 - al * fi) (emX : mX = (mu1 + al * X) / Di) :
    mX = mu1 + al * (fi * mX + X) := by
  subst emX eDi
  field_simp
  ring

/-- The total reaction field in the ground state, the sum of the fast part fi·mX and the slow part X, equals (fi·mu1 + X)/Di. -/
theorem total_reaction_field_at_fixed_slow_field (X mu1 al fi Di mX RX : ℝ) (hX : 0 < X) (hmu1 : 0 < mu1) (hal : 0 < al) (hfi : 0 < fi)
    (hne : Di ≠ 0) (eDi : Di = 1 - al * fi) (emX : mX = (mu1 + al * X) / Di)
    (eRX : RX = fi * mX + X) :
    RX = (fi * mu1 + X) / Di := by
  subst eRX emX eDi
  grind

/-- Evaluated at the self-consistent dipole mX, the ground-state free energy is −(fi·mu1² + 2·mu1·X + al·X²)/(2Di) + X²/(2(f0 − fi)). -/
theorem free_energy_after_eliminating_induced_dipole (X mu1 al f0 fi Di mX Ggr : ℝ) (hX : 0 < X) (hmu1 : 0 < mu1) (hal : 0 < al)
    (hf0 : 0 < f0) (hfi : 0 < fi) (hne : Di ≠ 0) (hne1 : 2 * (f0 - fi) ≠ 0)
    (hne2 : 2 * Di ≠ 0) (eDi : Di = 1 - al * fi) (emX : mX = (mu1 + al * X) / Di)
    (eGgr : Ggr = (mX - mu1) ^ 2 / (2 * al) - fi * mX ^ 2 / 2 - mX * X + X ^ 2 / (2 * (f0 - fi))) :
    Ggr = (-(fi * mu1 ^ 2 + 2 * mu1 * X + al * X ^ 2)) / (2 * Di) + X ^ 2 / (2 * (f0 - fi)) := by
  subst eGgr emX eDi
  field_simp
  ring

/-- At the slow field Xgr = (f0 − fi)·mu1/D0, the total ground-state dipole is mu1/D0. -/
theorem total_dipole_at_equilibrium_slow_field (mu1 al f0 fi D0 Xgr : ℝ) (hmu1 : 0 < mu1) (hal : 0 < al) (hf0 : 0 < f0) (hfi : 0 < fi)
    (hne : D0 ≠ 0) (hne1 : 1 - al * fi ≠ 0) (eD0 : D0 = 1 - al * f0)
    (eXgr : Xgr = (f0 - fi) * mu1 / D0) :
    (mu1 + al * Xgr) / (1 - al * fi) = mu1 / D0 := by
  subst eXgr eD0
  field_simp
  ring

/-- At the slow field Xgr, the fast and slow reaction fields of the ground state add up to f0·mu1/D0, the static reaction field of the dipole mu1/D0. -/
theorem reaction_field_at_equilibrium_slow_field (mu1 al f0 fi D0 Xgr : ℝ) (hmu1 : 0 < mu1) (hal : 0 < al) (hf0 : 0 < f0) (hfi : 0 < fi)
    (hne : D0 ≠ 0) (hne1 : 1 - al * fi ≠ 0) (eD0 : D0 = 1 - al * f0)
    (eXgr : Xgr = (f0 - fi) * mu1 / D0) :
    fi * ((mu1 + al * Xgr) / (1 - al * fi)) + Xgr = f0 * mu1 / D0 := by
  subst eXgr eD0
  grind

/-- The static and optical reaction-field factors referred to the permanent dipole, f0/D0 and fi/Di, differ by (f0 − fi)/(D0·Di). -/
theorem difference_of_effective_reaction_field_factors (al f0 fi D0 Di : ℝ) (hal : 0 < al) (hf0 : 0 < f0) (hfi : 0 < fi) (hne : D0 ≠ 0)
    (hne1 : Di ≠ 0) (hne2 : D0 * Di ≠ 0) (eD0 : D0 = 1 - al * f0) (eDi : Di = 1 - al * fi) :
    f0 / D0 - fi / Di = (f0 - fi) / (D0 * Di) := by
  subst eDi eD0
  grind

/-- At a common slow field X, the solvent shift of the vertical gap between the two states is −fi·(mu2² − mu1²)/(2Di) − (mu2 − mu1)·X/Di. -/
theorem vertical_gap_linear_in_slow_field (X mu1 mu2 al f0 fi Di Gex mX Ggr gap : ℝ) (hX : 0 < X) (hmu1 : 0 < mu1) (hmu2 : 0 < mu2)
    (hal : 0 < al) (hf0 : 0 < f0) (hfi : 0 < fi) (hne : 1 - al * fi ≠ 0)
    (hne1 : 2 * (f0 - fi) ≠ 0) (hne2 : Di ≠ 0) (hne3 : 2 * Di ≠ 0) (eDi : Di = 1 - al * fi)
    (eGex : Gex = ((mu2 + al * X) / (1 - al * fi) - mu2) ^ 2 / (2 * al) - fi * ((mu2 + al * X) / (1 - al * fi)) ^ 2 / 2 - (mu2 + al * X) / (1 - al * fi) * X + X ^ 2 / (2 * (f0 - fi)))
    (emX : mX = (mu1 + al * X) / Di)
    (eGgr : Ggr = (mX - mu1) ^ 2 / (2 * al) - fi * mX ^ 2 / 2 - mX * X + X ^ 2 / (2 * (f0 - fi)))
    (egap : gap = Gex - Ggr) :
    gap = (-fi) * (mu2 ^ 2 - mu1 ^ 2) / (2 * Di) - (mu2 - mu1) * X / Di := by
  subst egap eGgr emX eGex eDi
  field_simp
  ring

/-- The mean of the solvent shifts of absorption and emission is −f0·(mu2² − mu1²)/(2D0), which does not contain the optical factor fi. -/
theorem mean_of_absorption_and_emission_shifts (mu1 mu2 al f0 fi D0 Xgr Eabs Xex Eem : ℝ) (hmu1 : 0 < mu1) (hmu2 : 0 < mu2)
    (hal : 0 < al) (hf0 : 0 < f0) (hfi : 0 < fi) (hne : D0 ≠ 0) (hne1 : 1 - al * fi ≠ 0)
    (hne2 : 2 * (f0 - fi) ≠ 0) (hne3 : 2 * D0 ≠ 0) (eD0 : D0 = 1 - al * f0)
    (eXgr : Xgr = (f0 - fi) * mu1 / D0)
    (eEabs : Eabs = ((mu2 + al * Xgr) / (1 - al * fi) - mu2) ^ 2 / (2 * al) - fi * ((mu2 + al * Xgr) / (1 - al * fi)) ^ 2 / 2 - (mu2 + al * Xgr) / (1 - al * fi) * Xgr + Xgr ^ 2 / (2 * (f0 - fi)) - (((mu1 + al * Xgr) / (1 - al * fi) - mu1) ^ 2 / (2 * al) - fi * ((mu1 + al * Xgr) / (1 - al * fi)) ^ 2 / 2 - (mu1 + al * Xgr) / (1 - al * fi) * Xgr + Xgr ^ 2 / (2 * (f0 - fi))))
    (eXex : Xex = (f0 - fi) * mu2 / D0)
    (eEem : Eem = ((mu2 + al * Xex) / (1 - al * fi) - mu2) ^ 2 / (2 * al) - fi * ((mu2 + al * Xex) / (1 - al * fi)) ^ 2 / 2 - (mu2 + al * Xex) / (1 - al * fi) * Xex + Xex ^ 2 / (2 * (f0 - fi)) - (((mu1 + al * Xex) / (1 - al * fi) - mu1) ^ 2 / (2 * al) - fi * ((mu1 + al * Xex) / (1 - al * fi)) ^ 2 / 2 - (mu1 + al * Xex) / (1 - al * fi) * Xex + Xex ^ 2 / (2 * (f0 - fi)))) :
    (Eabs + Eem) / 2 = (-f0) * (mu2 ^ 2 - mu1 ^ 2) / (2 * D0) := by
  subst eEem eXex eEabs eXgr eD0
  field_simp
  ring

/-- For parallel permanent dipoles, the Stokes shift, the absorption energy minus the emission energy, equals (f0 − fi)(mu2 − mu1)²/(D0·Di). -/
theorem stokes_shift_of_polarisable_solute (mu1 mu2 al f0 fi D0 Di Xgr Eabs Xex Eem : ℝ) (hmu1 : 0 < mu1) (hmu2 : 0 < mu2)
    (hal : 0 < al) (hf0 : 0 < f0) (hfi : 0 < fi) (hne : D0 ≠ 0) (hne1 : 1 - al * fi ≠ 0)
    (hne2 : 2 * (f0 - fi) ≠ 0) (hne3 : D0 * Di ≠ 0) (eD0 : D0 = 1 - al * f0)
    (eDi : Di = 1 - al * fi) (eXgr : Xgr = (f0 - fi) * mu1 / D0)
    (eEabs : Eabs = ((mu2 + al * Xgr) / (1 - al * fi) - mu2) ^ 2 / (2 * al) - fi * ((mu2 + al * Xgr) / (1 - al * fi)) ^ 2 / 2 - (mu2 + al * Xgr) / (1 - al * fi) * Xgr + Xgr ^ 2 / (2 * (f0 - fi)) - (((mu1 + al * Xgr) / (1 - al * fi) - mu1) ^ 2 / (2 * al) - fi * ((mu1 + al * Xgr) / (1 - al * fi)) ^ 2 / 2 - (mu1 + al * Xgr) / (1 - al * fi) * Xgr + Xgr ^ 2 / (2 * (f0 - fi))))
    (eXex : Xex = (f0 - fi) * mu2 / D0)
    (eEem : Eem = ((mu2 + al * Xex) / (1 - al * fi) - mu2) ^ 2 / (2 * al) - fi * ((mu2 + al * Xex) / (1 - al * fi)) ^ 2 / 2 - (mu2 + al * Xex) / (1 - al * fi) * Xex + Xex ^ 2 / (2 * (f0 - fi)) - (((mu1 + al * Xex) / (1 - al * fi) - mu1) ^ 2 / (2 * al) - fi * ((mu1 + al * Xex) / (1 - al * fi)) ^ 2 / 2 - (mu1 + al * Xex) / (1 - al * fi) * Xex + Xex ^ 2 / (2 * (f0 - fi)))) :
    Eabs - Eem = (f0 - fi) * (mu2 - mu1) ^ 2 / (D0 * Di) := by
  subst eEem eXex eEabs eXgr eDi eD0
  field_simp
  ring

end StokesShiftOfAPolarisableDipole
